import Mathlib

/-!
# Slopes of the deposition yield at the edge of a temperature window

A deposited film is accepted when its temperature lies within a distance a of the middle of a window. The temperature of a run is the set temperature plus a random disturbance ξ with the fixed Laplace density exp(−|ξ|/b)/(2b), where b > 0. The variable u is the offset of the set temperature from the middle of the window, divided by b, and A = a/b > 0 is the half-width of the window in the same unit. The probability that the temperature of a run lies in the window is 1 − exp(−A) cosh u for |u| ≤ A and exp(−u) sinh A for u ≥ A. The two formulas meet at the upper edge of the window, u = A. Derivatives are taken with respect to u at fixed A.
-/

open Real

namespace SlopesOfTheDepositionYieldAt

/-- The acceptance probability formula for set temperatures inside the window, 1 − exp(−A) cosh u, has the slope −exp(−A) sinh A at the upper edge u = A. -/
theorem slope_of_inside_yield_formula_at_upper_edge (A : ℝ) (hA : 0 < A) :
    deriv (fun u ↦ 1 - exp (-A) * cosh u) A = (-exp (-A)) * sinh A := by
  have hder : HasDerivAt (fun u ↦ 1 - exp (-A) * cosh u) _ A :=
    ((hasDerivAt_id' _).cosh.const_mul (exp (-A))).const_sub 1
  rw [hder.deriv]
  ring

/-- The acceptance probability formula for set temperatures above the window, exp(−u) sinh A, has the slope −exp(−A) sinh A at the upper edge u = A. -/
theorem slope_of_outside_yield_formula_at_upper_edge (A : ℝ) (hA : 0 < A) :
    deriv (fun u ↦ exp (-u) * sinh A) A = (-exp (-A)) * sinh A := by
  have hder : HasDerivAt (fun u ↦ exp (-u) * sinh A) _ A :=
    (hasDerivAt_id' _).fun_neg.exp.mul_const (sinh A)
  rw [hder.deriv]
  ring

end SlopesOfTheDepositionYieldAt
